import Mathlib

/-!
# Josephson branches of quasiparticle tunnelling between parafermion zero modes

Two counterpropagating quantum Hall edges of filling 1/m are gapped alternately by superconducting pairing and by backscattering, and the domain walls bind parafermion zero modes. Tunnelling of charge e/m between two superconducting segments gives, at first order, the energy branches Eₙ(δ) = −E_J cos((δ + 2πn)/(2m)), with n = 0, …, 2m − 1. This form is taken as the premise. A branch carries the Josephson current Iₙ = (2e/ħ) ∂Eₙ/∂δ, where e is the elementary charge.

In the theorems, mm is m (physically an odd integer, at least 3), dl is the phase difference δ between the two superconducting segments, Ej is the tunnelling energy E_J, and n is the branch label. All four are treated as real numbers, with mm, dl and Ej assumed positive. The derivative is taken with respect to dl at fixed n.
-/

open Real

namespace JosephsonBranchesOfQuasiparticleTunnellingBetween

/-- Twice the derivative of the branch energy Eₙ with respect to the phase difference δ equals (E_J/m) sin((δ + 2πn)/(2m)). This is the Josephson current Iₙ divided by e/ħ. -/
theorem twice_phase_derivative_of_branch_energy (mm dl Ej n : ℝ) (hmm : 0 < mm) (hdl : 0 < dl) (hEj : 0 < Ej) :
    2 * deriv (fun dl ↦ (-Ej) * cos ((dl + 2 * π * n) / (2 * mm))) dl = Ej / mm * sin ((dl + 2 * π * n) / (2 * mm)) := by
  have hder : HasDerivAt (fun dl ↦ (-Ej) * cos ((dl + 2 * π * n) / (2 * mm))) _ dl :=
    (((hasDerivAt_id' _).add_const (2 * π * n)).div_const (2 * mm)).cos.const_mul (-Ej)
  rw [hder.deriv]
  ring

/-- Advancing the phase difference by 2π turns the energy of branch n into that of branch n + 1: Eₙ(δ + 2π) = Eₙ₊₁(δ). -/
theorem two_pi_phase_shift_gives_next_branch (mm dl Ej n : ℝ) (hmm : 0 < mm) (hdl : 0 < dl) (hEj : 0 < Ej) :
    (-Ej) * cos ((dl + 2 * π + 2 * π * n) / (2 * mm)) = (-Ej) * cos ((dl + 2 * π * (n + 1)) / (2 * mm)) := by
  ring

end JosephsonBranchesOfQuasiparticleTunnellingBetween
